import Mathlib

/-!
# Effect of film stiffness on pattern displacement in a stripped mask blank

A free, isotropic Kirchhoff plate of thickness h and biaxial modulus M carries a thin, bonded chromium film of thickness t and biaxial modulus M_f under equal biaxial stress. Stripping the film displaces marks on the plate's top face. The symbol et is the stiffness ratio η = M_f·t/(M·h). The film's force per unit length is f when the plate is held flat and f′ when it is free to bow, with f′/f = (1 + η)/(1 + 4η). The displacement on the free plate is proportional to f′.

The film is taken as a cubic crystal with a (001) normal and no normal stress. The symbols ca and cb are its elastic constants C₁₁ and C₁₂, and M_f = C₁₁ + C₁₂ − 2C₁₂²/C₁₁. The expressions for f′/f and M_f are taken as given; the theorems are algebraic identities about them.
-/

open Real

namespace EffectOfFilmStiffnessOnPattern

/-- For a positive stiffness ratio η, the fraction 1 − (1 + η)/(1 + 4η) by which the film force falls when the plate is free to bow equals 3η/(1 + 4η). -/
theorem fractional_film_force_reduction_eq (et : ℝ) (het : 0 < et) :
    1 - (1 + et) / (1 + 4 * et) = 3 * et / (1 + 4 * et) := by
  field_simp
  ring

/-- For positive elastic constants C₁₁ and C₁₂, the biaxial modulus C₁₁ + C₁₂ − 2C₁₂²/C₁₁ of a cubic (001) film equals 9C₁₁/8 − 2(C₁₂ − C₁₁/4)²/C₁₁. -/
theorem cubic_biaxial_modulus_completed_square (ca cb : ℝ) (hca : 0 < ca) (hcb : 0 < cb) :
    ca + cb - 2 * cb ^ 2 / ca = 9 * ca / 8 - 2 * (cb - ca / 4) ^ 2 / ca := by
  field_simp
  ring

end EffectOfFilmStiffnessOnPattern
